import Mathlib

/-!
# Line shape of the damped absorption spectrum after a delta kick

Nonrelativistic electrons bound by fixed nuclei start in a nondegenerate ground state and receive a weak, spatially uniform electric field pulse of vanishing duration. Hartree atomic units are used. To first order in the field, the electrons' displacement is a sum of sine oscillations at the excitation energies. Its sine transform, damped by exp(−g·t), gives an absorption spectrum made of lines, each weighted by its oscillator strength. The shape of one line is

ℓ(w) = w/(π·wn) · [L(w − wn) − L(w + wn)], with L(ν) = g/(ν² + g²).

Here w is the frequency ω at which the spectrum is evaluated, wn is the excitation energy ωₙ of the transition, and g is the damping rate γ. All three are positive. The hypotheses hne and hne1 state that denominators are nonzero.
-/

open Real

namespace LineShapeOfTheDampedAbsorption

/-- The line shape ℓ(w), which is w/(π·wn) times the difference of the Lorentzians centred at wn and −wn, equals (4g/π) / [(w − (wn² + g²)/w)² + 4g²]. -/
theorem damped_line_shape_as_single_fraction (w wn g : ℝ) (hw : 0 < w) (hwn : 0 < wn) (hg : 0 < g) (hne : (w - wn) ^ 2 + g ^ 2 ≠ 0)
    (hne1 : (w - (wn ^ 2 + g ^ 2) / w) ^ 2 + 4 * g ^ 2 ≠ 0) :
    w / (π * wn) * (g / ((w - wn) ^ 2 + g ^ 2) - g / ((w + wn) ^ 2 + g ^ 2)) = 4 * g / π / ((w - (wn ^ 2 + g ^ 2) / w) ^ 2 + 4 * g ^ 2) := by
  field_simp
  ring

/-- The closed form for the area of a line up to frequency w, [arctan((w − wn)/g) + arctan((w + wn)/g)]/π + g/(2π·wn) · ln[((w − wn)² + g²)/((w + wn)² + g²)], has as its derivative with respect to w the line shape, written as (4g/π)·w² / [(w² − wn² − g²)² + 4g²w²]. -/
theorem deriv_cumulative_area_eq_line_shape (w wn g : ℝ) (hw : 0 < w) (hwn : 0 < wn) (hg : 0 < g)
    (hne : (w ^ 2 - wn ^ 2 - g ^ 2) ^ 2 + 4 * g ^ 2 * w ^ 2 ≠ 0) :
    deriv (fun w ↦ (arctan ((w - wn) / g) + arctan ((w + wn) / g)) / π + g / (2 * π * wn) * log (((w - wn) ^ 2 + g ^ 2) / ((w + wn) ^ 2 + g ^ 2))) w = 4 * g / π * w ^ 2 / ((w ^ 2 - wn ^ 2 - g ^ 2) ^ 2 + 4 * g ^ 2 * w ^ 2) := by
  have hder : HasDerivAt (fun w ↦ (arctan ((w - wn) / g) + arctan ((w + wn) / g)) / π + g / (2 * π * wn) * log (((w - wn) ^ 2 + g ^ 2) / ((w + wn) ^ 2 + g ^ 2))) _ w :=
    (((((hasDerivAt_id' _).sub_const wn).div_const g).arctan.fun_add (((hasDerivAt_id' _).add_const wn).div_const g).arctan).div_const π).fun_add (((((((hasDerivAt_id' _).sub_const wn).fun_pow 2).add_const (g ^ 2)).fun_div ((((hasDerivAt_id' _).add_const wn).fun_pow 2).add_const (g ^ 2)) (by positivity)).log (by positivity)).const_mul (g / (2 * π * wn)))
  rw [hder.deriv]
  field_simp
  ring

end LineShapeOfTheDampedAbsorption
